import Mathlib

/-!
# Relative motion of two trajectories on a driven quartic barrier

A classical coordinate x moves in a driven double well with linear, memoryless friction: x″ = −ga·x′ + wo²·x − bb·x³ + F cos Ωt. Primes denote derivatives with respect to the time t, ga is the friction coefficient, wo the barrier frequency, and bb the coefficient in the potential per unit mass, −wo²·x²/2 + bb·x⁴/4. Two trajectories, at positions xa and xb, feel the same drive, which cancels in their difference. Their separation y0 = xa − xb and relative velocity v0 = y0′, both taken at time t, obey v0′ = −ga·v0 + Wc·y0, where Wc stands for the value of wo² − bb·(xa² + xa·xb + xb²) at that time. The quantity Q = exp(ga·t)·y0·v0 vanishes whenever the trajectories cross. The theorems are stated for positive values of all their variables.
-/

open Real

namespace RelativeMotionOfTwoTrajectoriesOn

/-- The difference of the static force per unit mass, wo²·x − bb·x³, between the positions xa and xb equals the separation xa − xb times wo² − bb·(xa² + xa·xb + xb²). -/
theorem quartic_force_difference_factorization (wo xa xb bb : ℝ) (hwo : 0 < wo) (hxa : 0 < xa) (hxb : 0 < xb) (hbb : 0 < bb) :
    wo ^ 2 * xa - bb * xa ^ 3 - (wo ^ 2 * xb - bb * xb ^ 3) = (wo ^ 2 - bb * (xa ^ 2 + xa * xb + xb ^ 2)) * (xa - xb) := by
  ring

/-- The derivative of Q = exp(ga·t)·y0·v0 along the relative motion, written as ∂Q/∂t + v0·∂Q/∂y0 + (−ga·v0 + Wc·y0)·∂Q/∂v0, equals exp(ga·t)·(v0² + Wc·y0²). -/
theorem weighted_separation_velocity_product_derivative_along_flow (t ga y0 v0 Wc : ℝ) (ht : 0 < t) (hga : 0 < ga) (hy0 : 0 < y0) (hv0 : 0 < v0)
    (hWc : 0 < Wc) :
    deriv (fun t ↦ exp (ga * t) * y0 * v0) t + v0 * deriv (fun y0 ↦ exp (ga * t) * y0 * v0) y0 + ((-ga) * v0 + Wc * y0) * deriv (fun v0 ↦ exp (ga * t) * y0 * v0) v0 = exp (ga * t) * (v0 ^ 2 + Wc * y0 ^ 2) := by
  have hder1 : HasDerivAt (fun t ↦ exp (ga * t) * y0 * v0) _ t :=
    (((hasDerivAt_id' _).const_mul ga).exp.mul_const y0).mul_const v0
  have hder2 : HasDerivAt (fun y0 ↦ exp (ga * t) * y0 * v0) _ y0 :=
    ((hasDerivAt_id' _).const_mul (exp (ga * t))).mul_const v0
  have hder3 : HasDerivAt (fun v0 ↦ exp (ga * t) * y0 * v0) _ v0 :=
    (hasDerivAt_id' _).const_mul (exp (ga * t) * y0)
  rw [hder1.deriv, hder2.deriv, hder3.deriv]
  ring

end RelativeMotionOfTwoTrajectoriesOn
